import Mathlib

/-!
# Residual derivative coupling after diabatisation in a model of SiH₂

In a model of SiH₂, x and y are displacements of the Si-to-H₂-midpoint and H–H distances, with reduced masses m1 and m2. Two states with diagonal Hamiltonian elements ∓ks·x and off-diagonal element Vs have mixing angle th = π/4 − arctan(ks·x/Vs)/2. Their plane tilts towards a third state; Bc is the product of the two tilt rates. Their derivative coupling is taken to have x component Fx = ∂th/∂x − Bc·y and y component zero. Diabatisation subtracts an angle's gradient, leaving a residual coupling.

For an origin-centred elliptical window of geometries with semi-axes As along x and Bs along y, the angle is ts = th − Bc·ws·x·y, with ws = m2·Bs²/(m1·As²+m2·Bs²); Gx and Gy are its residual's components. With the centre at y = y0s, the angle is tsh = th − Bc·y0s·x − Bc·ws·x·(y−y0s). Components refer to x and y without mass weighting. The parameters and y are assumed positive.
-/

open Real

namespace ResidualDerivativeCouplingAfterDiabatisationIn

/-- The mixing angle of the avoided crossing has derivative −ks·Vs/[2(ks²x² + Vs²)] with respect to x. -/
theorem mixing_angle_slope (x ks Vs : ℝ) (hks : 0 < ks) (hVs : 0 < Vs) (hne : 2 * (ks ^ 2 * x ^ 2 + Vs ^ 2) ≠ 0) :
    deriv (fun x ↦ π / 4 - arctan (ks * x / Vs) / 2) x = (-ks) * Vs / (2 * (ks ^ 2 * x ^ 2 + Vs ^ 2)) := by
  have hder : HasDerivAt (fun x ↦ π / 4 - arctan (ks * x / Vs) / 2) _ x :=
    ((((hasDerivAt_id' _).const_mul ks).div_const Vs).arctan.div_const 2).const_sub (π / 4)
  rw [hder.deriv]
  field_simp
  ring

/-- Subtracting ∂ts/∂x from the coupling Fx leaves the residual component Gx = −Bc·(1 − ws)·y, which contains neither ks nor Vs. -/
theorem residual_coupling_x_component (x y As Bs m1 m2 ks Vs Bc Fx ws Gx : ℝ) (hy : 0 < y) (hAs : 0 < As) (hBs : 0 < Bs)
    (hm1 : 0 < m1) (hm2 : 0 < m2) (hks : 0 < ks) (hVs : 0 < Vs) (hBc : 0 < Bc)
    (eFx : Fx = deriv (fun x ↦ π / 4 - arctan (ks * x / Vs) / 2) x - Bc * y)
    (ews : ws = m2 * Bs ^ 2 / (m1 * As ^ 2 + m2 * Bs ^ 2)) (eGx : Gx = (-Bc) * (1 - ws) * y) :
    Fx - deriv (fun x ↦ π / 4 - arctan (ks * x / Vs) / 2 - Bc * (m2 * Bs ^ 2 / (m1 * As ^ 2 + m2 * Bs ^ 2)) * x * y) x = Gx := by
  subst eGx ews eFx
  have hder1 : HasDerivAt (fun x ↦ π / 4 - arctan (ks * x / Vs) / 2) _ x :=
    ((((hasDerivAt_id' _).const_mul ks).div_const Vs).arctan.div_const 2).const_sub (π / 4)
  have hder2 : HasDerivAt (fun x ↦ π / 4 - arctan (ks * x / Vs) / 2 - Bc * (m2 * Bs ^ 2 / (m1 * As ^ 2 + m2 * Bs ^ 2)) * x * y) _ x :=
    (((((hasDerivAt_id' _).const_mul ks).div_const Vs).arctan.div_const 2).const_sub (π / 4)).fun_sub (((hasDerivAt_id' _).const_mul (Bc * (m2 * Bs ^ 2 / (m1 * As ^ 2 + m2 * Bs ^ 2)))).mul_const y)
  rw [hder1.deriv, hder2.deriv]
  ring

/-- The y component of the residual coupling, −∂ts/∂y, equals Gy = Bc·ws·x. -/
theorem residual_coupling_y_component (x y As Bs m1 m2 ks Vs Bc ws Gy : ℝ) (hy : 0 < y) (hAs : 0 < As) (hBs : 0 < Bs)
    (hm1 : 0 < m1) (hm2 : 0 < m2) (hks : 0 < ks) (hVs : 0 < Vs) (hBc : 0 < Bc)
    (ews : ws = m2 * Bs ^ 2 / (m1 * As ^ 2 + m2 * Bs ^ 2)) (eGy : Gy = Bc * ws * x) :
    -deriv (fun y ↦ π / 4 - arctan (ks * x / Vs) / 2 - Bc * (m2 * Bs ^ 2 / (m1 * As ^ 2 + m2 * Bs ^ 2)) * x * y) y = Gy := by
  subst eGy ews
  have hder : HasDerivAt (fun y ↦ π / 4 - arctan (ks * x / Vs) / 2 - Bc * (m2 * Bs ^ 2 / (m1 * As ^ 2 + m2 * Bs ^ 2)) * x * y) _ y :=
    ((hasDerivAt_id' _).const_mul (Bc * (m2 * Bs ^ 2 / (m1 * As ^ 2 + m2 * Bs ^ 2)) * x)).const_sub (π / 4 - arctan (ks * x / Vs) / 2)
  rw [hder.deriv]
  ring

/-- The curl of the residual coupling in the coordinates x and y, ∂Gy/∂x − ∂Gx/∂y, equals Bc, the product of the tilt rates. -/
theorem residual_curl_eq_tilt_rate_product (x y As Bs m1 m2 Bc : ℝ) (hy : 0 < y) (hAs : 0 < As) (hBs : 0 < Bs) (hm1 : 0 < m1)
    (hm2 : 0 < m2) (hBc : 0 < Bc) :
    deriv (fun x ↦ Bc * (m2 * Bs ^ 2 / (m1 * As ^ 2 + m2 * Bs ^ 2)) * x) x - deriv (fun y ↦ (-Bc) * (1 - m2 * Bs ^ 2 / (m1 * As ^ 2 + m2 * Bs ^ 2)) * y) y = Bc := by
  have hder1 : HasDerivAt (fun x ↦ Bc * (m2 * Bs ^ 2 / (m1 * As ^ 2 + m2 * Bs ^ 2)) * x) _ x :=
    (hasDerivAt_id' _).const_mul (Bc * (m2 * Bs ^ 2 / (m1 * As ^ 2 + m2 * Bs ^ 2)))
  have hder2 : HasDerivAt (fun y ↦ (-Bc) * (1 - m2 * Bs ^ 2 / (m1 * As ^ 2 + m2 * Bs ^ 2)) * y) _ y :=
    (hasDerivAt_id' _).const_mul ((-Bc) * (1 - m2 * Bs ^ 2 / (m1 * As ^ 2 + m2 * Bs ^ 2)))
  rw [hder1.deriv, hder2.deriv]
  ring

/-- For the window centred at y = y0s, the x component of the residual, Fx − ∂tsh/∂x, equals −Bc·(1 − ws)·(y − y0s). This is Gx with y replaced by y − y0s. -/
theorem shifted_window_residual_x_component (x y As Bs m1 m2 ks Vs Bc y0s Fx : ℝ) (hy : 0 < y) (hAs : 0 < As) (hBs : 0 < Bs)
    (hm1 : 0 < m1) (hm2 : 0 < m2) (hks : 0 < ks) (hVs : 0 < Vs) (hBc : 0 < Bc)
    (hy0s : 0 < y0s) (eFx : Fx = deriv (fun x ↦ π / 4 - arctan (ks * x / Vs) / 2) x - Bc * y) :
    Fx - deriv (fun x ↦ π / 4 - arctan (ks * x / Vs) / 2 - Bc * y0s * x - Bc * (m2 * Bs ^ 2 / (m1 * As ^ 2 + m2 * Bs ^ 2)) * x * (y - y0s)) x = (-Bc) * (1 - m2 * Bs ^ 2 / (m1 * As ^ 2 + m2 * Bs ^ 2)) * (y - y0s) := by
  subst eFx
  have hder1 : HasDerivAt (fun x ↦ π / 4 - arctan (ks * x / Vs) / 2) _ x :=
    ((((hasDerivAt_id' _).const_mul ks).div_const Vs).arctan.div_const 2).const_sub (π / 4)
  have hder2 : HasDerivAt (fun x ↦ π / 4 - arctan (ks * x / Vs) / 2 - Bc * y0s * x - Bc * (m2 * Bs ^ 2 / (m1 * As ^ 2 + m2 * Bs ^ 2)) * x * (y - y0s)) _ x :=
    ((((((hasDerivAt_id' _).const_mul ks).div_const Vs).arctan.div_const 2).const_sub (π / 4)).fun_sub ((hasDerivAt_id' _).const_mul (Bc * y0s))).fun_sub (((hasDerivAt_id' _).const_mul (Bc * (m2 * Bs ^ 2 / (m1 * As ^ 2 + m2 * Bs ^ 2)))).mul_const (y - y0s))
  rw [hder1.deriv, hder2.deriv]
  ring

/-- For the window centred at y = y0s, the y component of the residual, −∂tsh/∂y, equals Gy = Bc·ws·x, as for the unshifted window. -/
theorem shifted_window_residual_y_component_unchanged (x y As Bs m1 m2 ks Vs Bc y0s ws Gy : ℝ) (hy : 0 < y) (hAs : 0 < As) (hBs : 0 < Bs)
    (hm1 : 0 < m1) (hm2 : 0 < m2) (hks : 0 < ks) (hVs : 0 < Vs) (hBc : 0 < Bc)
    (hy0s : 0 < y0s) (ews : ws = m2 * Bs ^ 2 / (m1 * As ^ 2 + m2 * Bs ^ 2))
    (eGy : Gy = Bc * ws * x) :
    -deriv (fun y ↦ π / 4 - arctan (ks * x / Vs) / 2 - Bc * y0s * x - Bc * (m2 * Bs ^ 2 / (m1 * As ^ 2 + m2 * Bs ^ 2)) * x * (y - y0s)) y = Gy := by
  subst eGy ews
  have hder : HasDerivAt (fun y ↦ π / 4 - arctan (ks * x / Vs) / 2 - Bc * y0s * x - Bc * (m2 * Bs ^ 2 / (m1 * As ^ 2 + m2 * Bs ^ 2)) * x * (y - y0s)) _ y :=
    (((hasDerivAt_id' _).sub_const y0s).const_mul (Bc * (m2 * Bs ^ 2 / (m1 * As ^ 2 + m2 * Bs ^ 2)) * x)).const_sub (π / 4 - arctan (ks * x / Vs) / 2 - Bc * y0s * x)
  rw [hder.deriv]
  ring

/-- At a fixed geometry, the diabatisation angles of the shifted and unshifted windows differ by tsh − ts = −Bc·(1 − ws)·y0s·x. -/
theorem angle_change_under_window_shift (x y As Bs m1 m2 ks Vs Bc y0s th ws ts tsh : ℝ) (hy : 0 < y) (hAs : 0 < As)
    (hBs : 0 < Bs) (hm1 : 0 < m1) (hm2 : 0 < m2) (hks : 0 < ks) (hVs : 0 < Vs) (hBc : 0 < Bc)
    (hy0s : 0 < y0s) (eth : th = π / 4 - arctan (ks * x / Vs) / 2)
    (ews : ws = m2 * Bs ^ 2 / (m1 * As ^ 2 + m2 * Bs ^ 2)) (ets : ts = th - Bc * ws * x * y)
    (etsh : tsh = th - Bc * y0s * x - Bc * ws * x * (y - y0s)) :
    tsh - ts = (-Bc) * (1 - ws) * y0s * x := by
  subst etsh ets ews eth
  ring

/-- The tilt term −Bc·y of the coupling equals the x component of the rotational field (Bc/2)·(−y, x) minus the x derivative of Bc·x·y/2. -/
theorem tilt_coupling_split_x_component (x y Bc : ℝ) (hy : 0 < y) (hBc : 0 < Bc) :
    (-Bc) * y / 2 - deriv (fun x ↦ Bc * x * y / 2) x = (-Bc) * y := by
  have hder : HasDerivAt (fun x ↦ Bc * x * y / 2) _ x :=
    (((hasDerivAt_id' _).const_mul Bc).mul_const y).div_const 2
  rw [hder.deriv]
  ring

/-- The y derivative of Bc·x·y/2 equals Bc·x/2, the y component of the rotational field (Bc/2)·(−y, x). -/
theorem tilt_coupling_split_y_component (x y Bc : ℝ) (hy : 0 < y) (hBc : 0 < Bc) :
    deriv (fun y ↦ Bc * x * y / 2) y = Bc * x / 2 := by
  have hder : HasDerivAt (fun y ↦ Bc * x * y / 2) _ y :=
    ((hasDerivAt_id' _).const_mul (Bc * x)).div_const 2
  rw [hder.deriv]
  ring

end ResidualDerivativeCouplingAfterDiabatisationIn
